import Mathlib

/-!
# Photon and generator contributions to acid-count noise in an EUV resist

An EUV-exposed resist voxel holds a Poisson number of photoacid generators with mean Gs and absorbs an independent Poisson number of photons with mean N. Each absorbed photon independently converts each unconverted generator into one acid molecule with probability qs; no acid is lost or migrates.

The exposure xs = N·qs is proportional to dose. The mean converted fraction is h = 1−exp(−xs), its logarithmic slope against dose is f = xs/(exp(xs)−1), and Y = Gs·qs is the first absorbed photon's mean acid yield.

For small dose noise (xs²/N ≪ 1), the acid count's relative variance is R ≈ 1/(Gs·h) + f²/N, the generator term plus the photon term; this is assumed here. The dose-equivalent noise ε = √R/f is the relative dose change that, to first order, shifts the mean acid count by one standard deviation.
-/

open Real

namespace PhotonAndGeneratorContributionsToAcid

/-- With N = xs/qs, the photon term f²/N equals qs·f/(exp(xs) − 1). -/
theorem photon_term_in_terms_of_exposure (xs qs : ℝ) (hxs : 0 < xs) (hqs : 0 < qs) (hne : exp xs - 1 ≠ 0) :
    (xs / (exp xs - 1)) ^ 2 / (xs / qs) = qs * (xs / (exp xs - 1)) / (exp xs - 1) := by
  field_simp

/-- The ratio of the photon term f²/N to the generator term 1/(Gs·h), written as the product (f²/N)·Gs·h, equals Y·f·(1 − h), where 1 − h = exp(−xs) is the mean unconverted fraction. -/
theorem ratio_of_photon_term_to_generator_term (xs Gs qs : ℝ) (hxs : 0 < xs) (hGs : 0 < Gs) (hqs : 0 < qs) (hne : exp xs - 1 ≠ 0) :
    (xs / (exp xs - 1)) ^ 2 / (xs / qs) * Gs * (1 - exp (-xs)) = Gs * qs * (xs / (exp xs - 1)) * exp (-xs) := by
  simp only [Real.exp_add, Real.exp_sub, Real.exp_neg]
  field_simp

/-- The expression 1/N + 1/(Gs·h·f²), which is the squared dose-equivalent noise in the approximation of small dose noise, equals [Y/xs + exp(xs)·(exp(xs) − 1)/xs²]/Gs. -/
theorem squared_dose_equivalent_noise_in_terms_of_exposure (xs Gs qs : ℝ) (hxs : 0 < xs) (hGs : 0 < Gs) (hqs : 0 < qs)
    (hne : Gs * (1 - exp (-xs)) * (xs / (exp xs - 1)) ^ 2 ≠ 0) (hne1 : exp xs - 1 ≠ 0) :
    qs / xs + 1 / (Gs * (1 - exp (-xs)) * (xs / (exp xs - 1)) ^ 2) = (Gs * qs / xs + exp xs * (exp xs - 1) / xs ^ 2) / Gs := by
  simp only [Real.exp_add, Real.exp_sub, Real.exp_neg]
  field_simp

end PhotonAndGeneratorContributionsToAcid
